import Mathlib

/-!
# Steady arsenic profile ahead of a growing silicon crystal

Arsenic-doped silicon grows from a melt at constant speed v > 0 behind a planar interface. The coordinate z moves with the interface, is zero on it and points into the melt. Crystal and melt have equal atomic density, and arsenic does not diffuse in the crystal. In a layer next to the interface, arsenic moves by diffusion, with constant coefficient D > 0, and with the melt, which flows at velocity −v in this frame.

S > 0 is the number of arsenic atoms per volume of crystal, and C(z) is the number per volume of melt. The segregation coefficient is q = S/C(0) > 0. The theorems take as given the steady profile in the layer,

C(z) = S + S·(1 − q)/q·exp(−v·z/D).

Cp is the value of this profile at position z.
-/

open Real

namespace SteadyArsenicProfileAheadOfA

/-- For the given profile, at any z > 0 the arsenic flux toward the crystal by diffusion and flow, D·dC/dz + v·C(z), equals v·S, the arsenic that the crystal takes up per unit area and time. -/
theorem flux_toward_crystal_equals_crystal_uptake (z v D S q Cp : ℝ) (hz : 0 < z) (hv : 0 < v) (hD : 0 < D) (hS : 0 < S) (hq : 0 < q)
    (eCp : Cp = S + S * (1 - q) / q * exp ((-v) * z / D)) :
    D * deriv (fun z ↦ S + S * (1 - q) / q * exp ((-v) * z / D)) z + v * Cp = v * S := by
  subst eCp
  have hder : HasDerivAt (fun z ↦ S + S * (1 - q) / q * exp ((-v) * z / D)) _ z :=
    ((((hasDerivAt_id' _).const_mul (-v)).div_const D).exp.const_mul (S * (1 - q) / q)).const_add S
  rw [hder.deriv]
  field_simp
  ring

/-- The slope dC/dz of the given profile at the interface z = 0 is −v·(1 − q)·S/(q·D). -/
theorem concentration_slope_at_interface (v D S q : ℝ) (hv : 0 < v) (hD : 0 < D) (hS : 0 < S) (hq : 0 < q) :
    deriv (fun z ↦ S + S * (1 - q) / q * exp ((-v) * z / D)) 0 = (-v) * (1 - q) * S / (q * D) := by
  have hder : HasDerivAt (fun z ↦ S + S * (1 - q) / q * exp ((-v) * z / D)) _ 0 :=
    ((((hasDerivAt_id' _).const_mul (-v)).div_const D).exp.const_mul (S * (1 - q) / q)).const_add S
  rw [hder.deriv]
  simp
  ring

end SteadyArsenicProfileAheadOfA
